import Mathlib

/-!
# Microwave–optical transduction through a mechanical mode

A mechanical mode of angular frequency ω_m and energy damping rate γ couples to a microwave cavity (e) and an optical cavity (o), each pumped ω_m below its resonance. Cavity j has total energy decay rate κ_j and linearised coupling rate g_j. The cooperativities are ce = 4g_e²/(κ_e γ) and co = 4g_o²/(κ_o γ); the sideband parameters are xe = κ_e/(4ω_m) and xo = κ_o/(4ω_m).

The internal efficiency is the photon conversion efficiency divided by the fractions of the two cavity decay rates that lead to the ports. For resolved sidebands (xe, xo → 0) and a signal on resonance it is 4·ce·co/(1 + ce + co)². For finite xe and xo and weak coupling, its peak over the signal frequency is 4·ce·co/dd², with dd = 1 + ce/(1 + xe²) + co/(1 + xo²).
-/

open Real

namespace MicrowaveOpticalTransductionThroughAMechanical

/-- For resolved sidebands and fixed microwave cooperativity ce, the derivative of the internal efficiency with respect to the optical cooperativity co is zero at co = 1 + ce. -/
theorem deriv_internal_efficiency_eq_zero_at_matched_cooperativity (ce : ℝ) (hce : 0 < ce) :
    deriv (fun co ↦ 4 * ce * co / (1 + ce + co) ^ 2) (1 + ce) = 0 := by
  have hder : HasDerivAt (fun co ↦ 4 * ce * co / (1 + ce + co) ^ 2) _ (1 + ce) :=
    ((hasDerivAt_id' _).const_mul (4 * ce)).fun_div (((hasDerivAt_id' _).const_add (1 + ce)).fun_pow 2) (by positivity)
  rw [hder.deriv]
  ring

/-- For resolved sidebands, the internal efficiency at the optical cooperativity 1 + ce equals ce/(1 + ce). -/
theorem internal_efficiency_at_matched_cooperativity (ce : ℝ) (hce : 0 < ce) :
    4 * ce * (1 + ce) / (1 + ce + (1 + ce)) ^ 2 = ce / (1 + ce) := by
  field_simp
  ring

/-- At the conversion peak, with both cavities decaying only through their ports, the squared amplitudes for optical reflection, conversion and the mechanical bath, minus those of the lower-sideband creation inputs, add up to one. -/
theorem optical_output_commutator_sum_eq_one (ce co xe xo dd : ℝ) (hce : 0 < ce) (hco : 0 < co) (hxe : 0 < xe) (hxo : 0 < xo)
    (edd : dd = 1 + ce / (1 + xe ^ 2) + co / (1 + xo ^ 2)) :
    (2 * co / dd - 1) ^ 2 + 4 * ce * co / dd ^ 2 + 4 * co / dd ^ 2 - 4 * co / dd ^ 2 * (ce * xe ^ 2 / (1 + xe ^ 2) + co * xo ^ 2 / (1 + xo ^ 2)) = 1 := by
  subst edd
  field_simp
  ring

end MicrowaveOpticalTransductionThroughAMechanical
